import Mathlib

/-!
# Algebraic steps in the Guillemin–Zener variational energy of a one-electron diatomic ion

One electron moves nonrelativistically around two fixed nuclei of charge Z, a distance R apart (atomic units); ρ = ZR. In spheroidal coordinates ξ, η, the Guillemin–Zener trial functions are exp(−αξ)cosh(βη) for σg and exp(−αξ)sinh(βη) for σu. Their electronic energy is Z²ε, and p² = −ρ²ε/2.

The following are taken as given. The energy equation is

{α+½+p²[1+1/α+1/(2α²)]−ρ(2+1/α)} + {κ−p²μ} = 0,

where κ and μ depend on β and parity. Equivalently, with x = α/ρ,

ε = [2x²−4x+4κx²/(1+2xρ)]/[1+2(1−μ)x²ρ²/(1+2xρ)].

For large β, κ and μ approach κ∞ = β−½ and μ∞ = 1−1/β+1/(2β²), and stationarity in β gives p² = β³/(β−1). The leading exponential terms change the second brace by ∓4β·exp(−2β)·B (upper sign for σg), where B = κ∞+2β²/3+p²(1/3−μ∞).

In the theorems, a is α, q is p², bb is β, x is α/ρ, and Gf is 2(α+½)²−p²[1+2/α+1/(2α²)].
-/

open Real

namespace AlgebraicStepsInTheGuilleminZener

/-- For α > 0 and p² > 0, inserting ρ = p²(1 + α)/α − α², the condition of stationarity in α, into the first brace of the energy equation gives 2(α + ½)² − p²[1 + 2/α + 1/(2α²)]. -/
theorem first_brace_with_distance_eliminated (a q Gf : ℝ) (ha : 0 < a) (hq : 0 < q)
    (eGf : Gf = 2 * (a + 1 / 2) ^ 2 - q * (1 + 2 / a + 1 / (2 * a ^ 2))) :
    a + 1 / 2 + q * (1 + 1 / a + 1 / (2 * a ^ 2)) - (q * (1 + a) / a - a ^ 2) * (2 + 1 / a) = Gf := by
  subst eGf
  field_simp
  ring

/-- For x > 0, the expression for ε with the σu values at β = 0, namely κ = 2 and μ = 3/5, equals 10x² − 4x at ρ = 0. -/
theorem sigma_u_energy_expression_at_zero_distance (x : ℝ) (hx : 0 < x) (hne : 1 + 4 / 5 * x ^ 2 * 0 ^ 2 / (1 + 2 * x * 0) ≠ 0)
    (hne1 : 1 + 2 * x * 0 ≠ 0) :
    (2 * x ^ 2 - 4 * x + 8 * x ^ 2 / (1 + 2 * x * 0)) / (1 + 4 / 5 * x ^ 2 * 0 ^ 2 / (1 + 2 * x * 0)) = 10 * x ^ 2 - 4 * x := by
  ring

/-- For β > 0 and β ≠ 1, inserting p² = β³/(β − 1) into the coefficient B = κ∞ + 2β²/3 + p²(1/3 − μ∞) of the parity-dependent exponential term gives 4β/3 − 2/3 − 1/[6(β − 1)]. -/
theorem parity_splitting_coefficient_simplified (bb : ℝ) (hbb : 0 < bb) (hne : bb - 1 ≠ 0) (hne1 : 6 * (bb - 1) ≠ 0) :
    bb - 1 / 2 + 2 * bb ^ 2 / 3 + bb ^ 3 / (bb - 1) * (1 / 3 - (1 - 1 / bb + 1 / (2 * bb ^ 2))) = 4 * bb / 3 - 2 / 3 - 1 / (6 * (bb - 1)) := by
  field_simp
  ring

end AlgebraicStepsInTheGuilleminZener
